import Mathlib

/-!
# Critical thickness of a strained film on a free-standing compliant substrate

A film of thickness t lies on a free substrate of thickness ts, held flat. Both are linear and isotropic, with equal shear modulus G and Poisson ratio nu; their outer faces are traction-free. Principal strains are e1, e2 (in-plane) and e3 (normal); w2 is the energy density at zero normal stress, Mb the biaxial modulus. The film's in-plane strains are u1, u2; the substrate's exceed them by the mismatches d1, d2. The misfit fm is the lattice parameter difference (film minus substrate) relative to the substrate's. Along axis 1, n1 dislocations per unit length reduce the mismatch to fm − bm·n1; bm is the in-plane Burgers vector component perpendicular to the line. The energy W0 per unit line length is constant and equals its bulk-substrate value. The effective thickness is teff = t·ts/(t + ts); z is the critical thickness on a bulk substrate.
-/

open Real

namespace CriticalThicknessOfAStrainedFilm

/-- The derivative of the isotropic elastic energy density with respect to the normal strain e3, which is the normal stress, vanishes at e3 = −nu/(1 − nu)·(e1 + e2). -/
theorem normal_stress_vanishes_at_poisson_strain (nu G e1 e2 : ℝ) (hnu : 0 < nu) (hG : 0 < G) (hne : 1 - nu ≠ 0) (hne1 : 1 - 2 * nu ≠ 0) :
    deriv (fun e3 ↦ G * (e1 ^ 2 + e2 ^ 2 + e3 ^ 2) + 2 * G * nu / (1 - 2 * nu) / 2 * (e1 + e2 + e3) ^ 2) ((-nu) / (1 - nu) * (e1 + e2)) = 0 := by
  have hder : HasDerivAt (fun e3 ↦ G * (e1 ^ 2 + e2 ^ 2 + e3 ^ 2) + 2 * G * nu / (1 - 2 * nu) / 2 * (e1 + e2 + e3) ^ 2) _ ((-nu) / (1 - nu) * (e1 + e2)) :=
    ((((hasDerivAt_id' _).fun_pow 2).const_add (e1 ^ 2 + e2 ^ 2)).const_mul G).fun_add ((((hasDerivAt_id' _).const_add (e1 + e2)).fun_pow 2).const_mul (2 * G * nu / (1 - 2 * nu) / 2))
  rw [hder.deriv]
  grind

/-- At the normal strain e3 = −nu/(1 − nu)·(e1 + e2), the isotropic elastic energy density equals w2 = G/(1 − nu)·(e1² + e2² + 2·nu·e1·e2). -/
theorem energy_density_at_zero_normal_stress (nu G e1 e2 w2 : ℝ) (hnu : 0 < nu) (hG : 0 < G) (hne : 1 - nu ≠ 0)
    (hne1 : 1 - 2 * nu ≠ 0) (ew2 : w2 = G / (1 - nu) * (e1 ^ 2 + e2 ^ 2 + 2 * nu * e1 * e2)) :
    G * (e1 ^ 2 + e2 ^ 2 + ((-nu) / (1 - nu) * (e1 + e2)) ^ 2) + 2 * G * nu / (1 - 2 * nu) / 2 * (e1 + e2 + (-nu) / (1 - nu) * (e1 + e2)) ^ 2 = w2 := by
  subst ew2
  grind

/-- At the film strains u1 = −ts·d1/(t + ts) and u2 = −ts·d2/(t + ts), the elastic energy per unit area of film and substrate together has zero derivative with respect to u1. -/
theorem stack_energy_stationary_in_first_film_strain (nu G t ts d1 d2 : ℝ) (hnu : 0 < nu) (hG : 0 < G) (ht : 0 < t) (hts : 0 < ts)
    (hne : 1 - nu ≠ 0) :
    deriv (fun u1 ↦ t * (G / (1 - nu) * (u1 ^ 2 + ((-ts) * d2 / (t + ts)) ^ 2 + 2 * nu * u1 * ((-ts) * d2 / (t + ts)))) + ts * (G / (1 - nu) * ((u1 + d1) ^ 2 + ((-ts) * d2 / (t + ts) + d2) ^ 2 + 2 * nu * (u1 + d1) * ((-ts) * d2 / (t + ts) + d2)))) ((-ts) * d1 / (t + ts)) = 0 := by
  have hder : HasDerivAt (fun u1 ↦ t * (G / (1 - nu) * (u1 ^ 2 + ((-ts) * d2 / (t + ts)) ^ 2 + 2 * nu * u1 * ((-ts) * d2 / (t + ts)))) + ts * (G / (1 - nu) * ((u1 + d1) ^ 2 + ((-ts) * d2 / (t + ts) + d2) ^ 2 + 2 * nu * (u1 + d1) * ((-ts) * d2 / (t + ts) + d2)))) _ ((-ts) * d1 / (t + ts)) :=
    ((((((hasDerivAt_id' _).fun_pow 2).add_const (((-ts) * d2 / (t + ts)) ^ 2)).fun_add (((hasDerivAt_id' _).const_mul (2 * nu)).mul_const ((-ts) * d2 / (t + ts)))).const_mul (G / (1 - nu))).const_mul t).fun_add (((((((hasDerivAt_id' _).add_const d1).fun_pow 2).add_const (((-ts) * d2 / (t + ts) + d2) ^ 2)).fun_add ((((hasDerivAt_id' _).add_const d1).const_mul (2 * nu)).mul_const ((-ts) * d2 / (t + ts) + d2))).const_mul (G / (1 - nu))).const_mul ts)
  rw [hder.deriv]
  field_simp
  ring

/-- At the film strains u1 = −ts·d1/(t + ts) and u2 = −ts·d2/(t + ts), the elastic energy per unit area of film and substrate together has zero derivative with respect to u2. -/
theorem stack_energy_stationary_in_second_film_strain (nu G t ts d1 d2 : ℝ) (hnu : 0 < nu) (hG : 0 < G) (ht : 0 < t) (hts : 0 < ts)
    (hne : 1 - nu ≠ 0) :
    deriv (fun u2 ↦ t * (G / (1 - nu) * (((-ts) * d1 / (t + ts)) ^ 2 + u2 ^ 2 + 2 * nu * ((-ts) * d1 / (t + ts)) * u2)) + ts * (G / (1 - nu) * (((-ts) * d1 / (t + ts) + d1) ^ 2 + (u2 + d2) ^ 2 + 2 * nu * ((-ts) * d1 / (t + ts) + d1) * (u2 + d2)))) ((-ts) * d2 / (t + ts)) = 0 := by
  have hder : HasDerivAt (fun u2 ↦ t * (G / (1 - nu) * (((-ts) * d1 / (t + ts)) ^ 2 + u2 ^ 2 + 2 * nu * ((-ts) * d1 / (t + ts)) * u2)) + ts * (G / (1 - nu) * (((-ts) * d1 / (t + ts) + d1) ^ 2 + (u2 + d2) ^ 2 + 2 * nu * ((-ts) * d1 / (t + ts) + d1) * (u2 + d2)))) _ ((-ts) * d2 / (t + ts)) :=
    ((((((hasDerivAt_id' _).fun_pow 2).const_add (((-ts) * d1 / (t + ts)) ^ 2)).fun_add ((hasDerivAt_id' _).const_mul (2 * nu * ((-ts) * d1 / (t + ts))))).const_mul (G / (1 - nu))).const_mul t).fun_add (((((((hasDerivAt_id' _).add_const d2).fun_pow 2).const_add (((-ts) * d1 / (t + ts) + d1) ^ 2)).fun_add (((hasDerivAt_id' _).add_const d2).const_mul (2 * nu * ((-ts) * d1 / (t + ts) + d1)))).const_mul (G / (1 - nu))).const_mul ts)
  rw [hder.deriv]
  field_simp
  ring

/-- In the dislocation-free state, the derivative of the total energy per unit area (elastic plus line energy) with respect to n1 is W0 − Mb·fm·bm·teff, where Mb = 2G(1 + nu)/(1 − nu). -/
theorem energy_slope_in_dislocation_density_at_coherent_state (nu G t ts fm bm W0 Mb teff : ℝ) (hnu : 0 < nu) (hG : 0 < G) (ht : 0 < t) (hts : 0 < ts)
    (hfm : 0 < fm) (hbm : 0 < bm) (hW0 : 0 < W0) (hne : 1 - nu ≠ 0)
    (eMb : Mb = 2 * G * (1 + nu) / (1 - nu)) (eteff : teff = t * ts / (t + ts)) :
    deriv (fun n1 ↦ t * ts / (t + ts) * (G / (1 - nu) * ((fm - bm * n1) ^ 2 + (fm - bm * 0) ^ 2 + 2 * nu * (fm - bm * n1) * (fm - bm * 0))) + W0 * (n1 + 0)) 0 = W0 - Mb * fm * bm * teff := by
  subst eteff eMb
  have hder : HasDerivAt (fun n1 ↦ t * ts / (t + ts) * (G / (1 - nu) * ((fm - bm * n1) ^ 2 + (fm - bm * 0) ^ 2 + 2 * nu * (fm - bm * n1) * (fm - bm * 0))) + W0 * (n1 + 0)) _ 0 :=
    ((((((((hasDerivAt_id' _).const_mul bm).const_sub fm).fun_pow 2).add_const ((fm - bm * 0) ^ 2)).fun_add (((((hasDerivAt_id' _).const_mul bm).const_sub fm).const_mul (2 * nu)).mul_const (fm - bm * 0))).const_mul (G / (1 - nu))).const_mul (t * ts / (t + ts))).fun_add (((hasDerivAt_id' _).add_const 0).const_mul W0)
  rw [hder.deriv]
  ring

/-- The derivative of the effective thickness t·ts/(t + ts) with respect to the film thickness t is ts²/(t + ts)². -/
theorem effective_thickness_derivative_in_film_thickness (t ts : ℝ) (ht : 0 < t) (hts : 0 < ts) :
    deriv (fun t ↦ t * ts / (t + ts)) t = ts ^ 2 / (t + ts) ^ 2 := by
  have hder : HasDerivAt (fun t ↦ t * ts / (t + ts)) _ t :=
    ((hasDerivAt_id' _).mul_const ts).fun_div ((hasDerivAt_id' _).add_const ts) (by positivity)
  rw [hder.deriv]
  ring

/-- For ts ≠ z, the effective thickness t·ts/(t + ts) evaluated at t = z·ts/(ts − z) equals the bulk critical thickness z. -/
theorem effective_thickness_equals_bulk_critical_thickness (ts z : ℝ) (hts : 0 < ts) (hz : 0 < z) (hne : z * ts / (ts - z) + ts ≠ 0)
    (hne1 : ts - z ≠ 0) :
    z * ts / (ts - z) * ts / (z * ts / (ts - z) + ts) = z := by
  grind

/-- The quantity h_c = z·ts/(ts − z), which is the critical thickness when ts > z, satisfies (h_c − z)(ts − z) = z². -/
theorem critical_thickness_reciprocity (ts z : ℝ) (hts : 0 < ts) (hz : 0 < z) (hne : ts - z ≠ 0) :
    (z * ts / (ts - z) - z) * (ts - z) = z ^ 2 := by
  field_simp
  ring

/-- At fixed substrate thickness ts, the relative sensitivity (dh_c/dz)·z/h_c of h_c = z·ts/(ts − z) to the bulk critical thickness z equals ts/(ts − z). -/
theorem critical_thickness_sensitivity_to_bulk_value (ts z : ℝ) (hts : 0 < ts) (hz : 0 < z) (hne : z * ts / (ts - z) ≠ 0) (hne1 : ts - z ≠ 0) :
    deriv (fun z ↦ z * ts / (ts - z)) z * z / (z * ts / (ts - z)) = ts / (ts - z) := by
  have hder : HasDerivAt (fun z ↦ z * ts / (ts - z)) _ z :=
    ((hasDerivAt_id' _).mul_const ts).fun_div ((hasDerivAt_id' _).const_sub ts) hne1
  rw [hder.deriv]
  field_simp
  ring

end CriticalThicknessOfAStrainedFilm
